import Mathlib

/-!
# Etching of phosphosilicate glass accelerated by water held in its acid residue

Hydrogen fluoride vapour etches planar phosphosilicate glass. All phosphorus stays on the surface as phosphoric acid, in an ideal binary film with free water in equilibrium with the vapour. N and P are the moles of free water and of acid per unit area, and a is the constant water activity, 0 < a < 1. The free energy per unit area, including the exchange of water with the vapour and divided by RT, is g = N ln(N/(N+P)) + P ln(P/(N+P)) − N ln a.

The etch rate is assumed to be v, the constant rate without residue, plus a constant κ times the free-water volume per unit area. There is no residue at time t = 0. At depth d the rate is then v + b·d, where b = κ·V_w·n_P·a/(1−a), V_w is the molar volume of water and n_P the moles of phosphorus per glass volume.
-/

open Real

namespace EtchingOfPhosphosilicateGlassAcceleratedBy

/-- For positive N, P and a, the derivative of g with respect to the amount of free water N, at fixed P and a, is ln(N/(N+P)) − ln a: the logarithm of the water mole fraction minus that of the water activity. -/
theorem free_energy_derivative_with_respect_to_water (N P a : ℝ) (hN : 0 < N) (hP : 0 < P) (ha : 0 < a) :
    deriv (fun N ↦ N * log (N / (N + P)) + P * log (P / (N + P)) - N * log a) N = log (N / (N + P)) - log a := by
  have hder : HasDerivAt (fun N ↦ N * log (N / (N + P)) + P * log (P / (N + P)) - N * log a) _ N :=
    (((hasDerivAt_id' _).fun_mul (((hasDerivAt_id' _).fun_div ((hasDerivAt_id' _).add_const P) (by positivity)).log (by positivity))).fun_add ((((hasDerivAt_const _ P).fun_div ((hasDerivAt_id' _).add_const P) (by positivity)).log (by positivity)).const_mul P)).fun_sub ((hasDerivAt_id' _).mul_const (log a))
  rw [hder.deriv]
  field_simp
  ring

/-- For positive v, b and t, the depth d(t) = (v/b)(exp(b·t) − 1) has the time derivative v + b·d(t). -/
theorem exponential_depth_satisfies_rate_law (v b t : ℝ) (hv : 0 < v) (hb : 0 < b) (ht : 0 < t) :
    deriv (fun t ↦ v / b * (exp (b * t) - 1)) t = v + b * (v / b * (exp (b * t) - 1)) := by
  have hder : HasDerivAt (fun t ↦ v / b * (exp (b * t) - 1)) _ t :=
    (((hasDerivAt_id' _).const_mul b).exp.sub_const 1).const_mul (v / b)
  rw [hder.deriv]
  field_simp
  ring

/-- At the water activity a′ = 2a/(1+a), the factor a′/(1−a′), which is the equilibrium ratio of free water to acid, equals twice a/(1−a). This holds for a > 0 with both 1−a and 1−a′ nonzero. -/
theorem activity_that_doubles_water_to_acid_ratio (a : ℝ) (ha : 0 < a) (hne : 1 - 2 * a / (1 + a) ≠ 0) (hne1 : 1 - a ≠ 0) :
    2 * a / (1 + a) / (1 - 2 * a / (1 + a)) = 2 * a / (1 - a) := by
  grind

end EtchingOfPhosphosilicateGlassAcceleratedBy
